import Mathlib

/-!
# Vacancy diffusion and clean-up time of a GeO₂ film on germanium

A uniform GeO₂ film on germanium is removed by heating and leaves as GeO vapour, with no oxygen arriving from the gas. Oxygen vacancies form at the Ge interface, diffuse through the oxide and are used up at the outer surface. They are dilute, and their concentration profile is taken as steady and linear at each thickness.

D is the vacancy diffusion coefficient, x the distance from the Ge interface and y the current film thickness. ca and cb are the vacancy concentrations at the interface and at the outer surface, and q is the interface value minus the surface value. n is the number of GeO₂ units per volume and H the initial film thickness. Each emitted GeO costs the film a net half unit of GeO₂, which for constant D and q leads to the clean-up time n·H²/(D·q), used here as given.
-/

open Real

namespace VacancyDiffusionAndCleanUpTime

/-- For a vacancy concentration that varies linearly from ca at the interface to cb at the outer surface, the diffusive flux −D·dc/dx equals D·(ca − cb)/y. -/
theorem vacancy_flux_of_linear_profile (x D y ca cb : ℝ) (hx : 0 < x) (hD : 0 < D) (hy : 0 < y) (hca : 0 < ca) (hcb : 0 < cb) :
    (-D) * deriv (fun x ↦ ca - (ca - cb) * x / y) x = D * (ca - cb) / y := by
  have hder : HasDerivAt (fun x ↦ ca - (ca - cb) * x / y) _ x :=
    (((hasDerivAt_id' _).const_mul (ca - cb)).div_const y).const_sub ca
  rw [hder.deriv]
  ring

/-- The diffusion time H²/D divided by the clean-up time n·H²/(D·q) equals q/n, the ratio of the vacancy concentration difference to the number of GeO₂ units per volume. -/
theorem diffusion_time_div_cleanup_time (n D q H : ℝ) (hn : 0 < n) (hD : 0 < D) (hq : 0 < q) (hH : 0 < H) :
    H ^ 2 / D / (n * H ^ 2 / (D * q)) = q / n := by
  field_simp

end VacancyDiffusionAndCleanUpTime
